import Mathlib

/-!
# Light scattering from a slightly rough dielectric surface

Light of vacuum wavelength lm falls from vacuum on a nonmagnetic, nonabsorbing half-space of relative permittivity er, with its electric field perpendicular to the plane of incidence. The surface is slightly rough, with small slopes, and scattering is treated to first order in the height. The angle of incidence is θᵢ, the polar angle of scattering is θₛ, and the azimuth φₛ is measured from the plane of incidence. The symbols are ci = cos θᵢ, cs = cos θₛ, cp = cos φₛ, sp = sin φₛ, qi = √(er − sin²θᵢ) and qs = √(er − sin²θₛ). The BRDF is the scattered power per solid angle, divided by the incident power and by cs. It is proportional to the two-sided power spectral density of the height. The optical factor is Q = (er − 1)²/(ci + qi)² · [cp²/(cs + qs)² + qs²·sp²/(er·cs + qs)²].
-/

open Real

namespace LightScatteringFromASlightlyRough

/-- The factor multiplying the height spectrum in the BRDF, written with the wavenumber 2π/lm and the Fresnel surface fields for the incident and scattered directions, equals 16π²·ci·cs/lm⁴ times the optical factor Q. -/
theorem brdf_prefactor_from_surface_fields (lm ci cs qi qs er cp sp : ℝ) (hlm : 0 < lm) (hci : 0 < ci) (hcs : 0 < cs) (hqi : 0 < qi)
    (hqs : 0 < qs) (her : 0 < er) (hcp : 0 < cp) (hsp : 0 < sp) :
    (2 * π / lm) ^ 4 * (er - 1) ^ 2 * (2 * ci / (ci + qi)) ^ 2 * ((2 * cs * cp / (cs + qs)) ^ 2 + (2 * cs * qs * sp / (er * cs + qs)) ^ 2) / (16 * π ^ 2 * ci * cs) = 16 * π ^ 2 / lm ^ 4 * ci * cs * (er - 1) ^ 2 / (ci + qi) ^ 2 * (cp ^ 2 / (cs + qs) ^ 2 + qs ^ 2 * sp ^ 2 / (er * cs + qs) ^ 2) := by
  field_simp
  ring

/-- The optical factor Q in the specular direction, with er − 1 written as qi² − ci², equals the Fresnel reflectance ((qi − ci)/(qi + ci))² of the flat surface. -/
theorem specular_optical_factor_eq_reflectance (ci qi : ℝ) (hci : 0 < ci) (hqi : 0 < qi) :
    ((qi ^ 2 - ci ^ 2) / (ci + qi) ^ 2) ^ 2 = ((qi - ci) / (qi + ci)) ^ 2 := by
  field_simp
  ring

end LightScatteringFromASlightlyRough
